import Mathlib

/-!
# Ambipolar diffusion of electrons and holes across a semiconductor layer

Electrons and holes with the same density n(x) diffuse and drift across a semiconductor layer, along x, in an electric field E. No net electric current flows across the layer. Fluxes are particle fluxes, positive towards +x.

The diffusivities of electrons and holes are dn and dp. By the Einstein relation, both carriers have the same ratio b of mobility to diffusivity, so their mobilities are b·dn and b·dp. The density gradient ∂n/∂x is g, taken as positive here. The symbol nE is the product of density and field; the premise enE gives it the value that follows from zero net current.
-/

open Real

namespace AmbipolarDiffusionOfElectronsAndHoles

/-- For the given nE, the electron flux from diffusion and drift equals −D·g, with the ambipolar diffusivity D = 2·dn·dp/(dn + dp). -/
theorem electron_flux_eq_ambipolar_diffusion (dn dp g b nE : ℝ) (hdn : 0 < dn) (hdp : 0 < dp) (hg : 0 < g) (hb : 0 < b)
    (enE : nE = (-(dn - dp)) * g / (b * (dn + dp))) :
    (-dn) * g - b * dn * nE = (-2) * dn * dp / (dn + dp) * g := by
  subst enE
  field_simp
  ring

/-- For the given nE, the hole flux from diffusion and drift equals −D·g, with the ambipolar diffusivity D = 2·dn·dp/(dn + dp). -/
theorem hole_flux_eq_ambipolar_diffusion (dn dp g b nE : ℝ) (hdn : 0 < dn) (hdp : 0 < dp) (hg : 0 < g) (hb : 0 < b)
    (enE : nE = (-(dn - dp)) * g / (b * (dn + dp))) :
    (-dp) * g + b * dp * nE = (-2) * dn * dp / (dn + dp) * g := by
  subst enE
  field_simp
  ring

end AmbipolarDiffusionOfElectronsAndHoles
